import Mathlib

/-!
# High-harmonic yield of an absorbing gas jet

A gas jet of length L and uniform molecular density n emits a high harmonic as a plane wave. The source polarisation has constant amplitude, and the jet faces reflect nothing. The harmonic intensity has absorption length A = 1/(n·sg), where sg is the absorption cross-section per molecule. The phase mismatch Δk between source and harmonic has magnitude eta·n with constant eta, and the coherence length is C = π/|Δk|. At fixed frequency and dipole amplitude per molecule, the exit intensity is proportional to n²Y, where Y tends to 4A²/(1 + 4A²Δk²) for a long jet.

When L varies at fixed A and C, x = πL/C is the scaled jet length and q = C/(2πA). The slope of Y with respect to L then has the sign of the function g(x) = exp(q·x)·(cos x + sin x / q) − 1.
-/

open Real

namespace HighHarmonicYieldOfAnAbsorbing

/-- The squared density times the long-jet value of Y equals 4/(sg² + 4·eta²), an expression that does not contain the density. -/
theorem long_jet_intensity_factor_density_cancels (n sg eta : ℝ) (hn : 0 < n) (hsg : 0 < sg) (heta : 0 < eta) :
    n ^ 2 * 4 * (1 / (n * sg)) ^ 2 / (1 + 4 * (1 / (n * sg)) ^ 2 * (eta * n) ^ 2) = 4 / (sg ^ 2 + 4 * eta ^ 2) := by
  field_simp

/-- The derivative of g with respect to the scaled jet length x is (q + 1/q)·exp(q·x)·cos x. -/
theorem deriv_yield_slope_sign_function (x q : ℝ) (hx : 0 < x) (hq : 0 < q) :
    deriv (fun x ↦ exp (q * x) * (cos x + sin x / q) - 1) x = (q + 1 / q) * exp (q * x) * cos x := by
  have hder : HasDerivAt (fun x ↦ exp (q * x) * (cos x + sin x / q) - 1) _ x :=
    (((hasDerivAt_id' _).const_mul q).exp.fun_mul ((hasDerivAt_id' _).cos.fun_add ((hasDerivAt_id' _).sin.div_const q))).sub_const 1
  rw [hder.deriv]
  field_simp
  ring

end HighHarmonicYieldOfAnAbsorbing
